import Mathlib

/-!
# Resolving Hamming distances on a flash search line with correlated cell currents

On the match line of a flash search array, each mismatching bit adds a current of mean I₀ and standard deviation sI₀; matching bits add none. Any two cell currents have correlation coefficient r. At Hamming distance x, treated as real, the line variance in units of (sI₀)² is W(x) = x + r·x(x−1). Distances x and x+1 are resolved if a fixed reference current fits between their mean currents with at least z standard deviations to spare on each side: √W(x) + √W(x+1) ≤ a, where a = 1/(zs). For a > 1, the resolution boundary is the x giving equality; for independent cells it is D0s = (a−1/a)²/4. With correlation it obeys 2a√W(x) = a²−1−2rx, which leads to the boundary equation x + rx² = D0s/(1−r/a²). The theorems are algebraic steps in deriving and using this equation.
-/

open Real

namespace ResolvingHammingDistancesOnAFlash

/-- From distance x to x + 1 the scaled line variance changes by W(x+1) − W(x) = 1 + 2rx. -/
theorem scaled_variance_increment (x r : ℝ) (hx : 0 < x) (hr : 0 < r) :
    x + 1 + r * (x + 1) * x - (x + r * x * (x - 1)) = 1 + 2 * r * x := by
  ring

/-- The square of a² − 1 − 2rx, the right side of the boundary condition 2a√W(x) = a² − 1 − 2rx, expands to (a² − 1)² − 4r(a² − 1)x + 4r²x². -/
theorem boundary_condition_right_side_squared (x r a : ℝ) (hx : 0 < x) (hr : 0 < r) (ha : 0 < a) :
    (a ^ 2 - 1 - 2 * r * x) ^ 2 = (a ^ 2 - 1) ^ 2 - 4 * r * (a ^ 2 - 1) * x + 4 * r ^ 2 * x ^ 2 := by
  ring

/-- The difference of the squared sides of the boundary condition, 4a²W(x) − (a² − 1 − 2rx)², equals 4(a² − r)(x + rx²) − (a² − 1)². -/
theorem squared_boundary_condition_collected (x r a : ℝ) (hx : 0 < x) (hr : 0 < r) (ha : 0 < a) :
    4 * a ^ 2 * (x + r * x * (x - 1)) - (a ^ 2 - 1 - 2 * r * x) ^ 2 = 4 * (a ^ 2 - r) * (x + r * x ^ 2) - (a ^ 2 - 1) ^ 2 := by
  ring

/-- The constant term (a² − 1)² of the squared boundary condition equals 4a² times the independent-cell boundary D0s. -/
theorem constant_term_via_independent_cell_boundary (a D0s : ℝ) (ha : 0 < a) (eD0s : D0s = (a - 1 / a) ^ 2 / 4) :
    (a ^ 2 - 1) ^ 2 = 4 * a ^ 2 * D0s := by
  subst eD0s
  field_simp

/-- For fully correlated cells (r = 1), x = (a − 1)/2 satisfies the boundary equation x + x² = D0s/(1 − 1/a²), provided the denominator is nonzero. -/
theorem full_correlation_solution_of_boundary_equation (a D0s : ℝ) (ha : 0 < a) (hne : 1 - 1 / a ^ 2 ≠ 0) (eD0s : D0s = (a - 1 / a) ^ 2 / 4) :
    (a - 1) / 2 + ((a - 1) / 2) ^ 2 = D0s / (1 - 1 / a ^ 2) := by
  subst eD0s
  field_simp
  ring

/-- With the denominator cleared, the difference of the two sides of the boundary equation, a²·D0s − (x + rx²)(a² − r), equals x²r² − x(xa² − 1)r + a²(D0s − x), a quadratic in the correlation r at fixed distance x. -/
theorem boundary_equation_as_quadratic_in_correlation (x r a D0s : ℝ) (hx : 0 < x) (hr : 0 < r) (ha : 0 < a) (eD0s : D0s = (a - 1 / a) ^ 2 / 4) :
    a ^ 2 * D0s - (x + r * x ^ 2) * (a ^ 2 - r) = x ^ 2 * r ^ 2 - x * (x * a ^ 2 - 1) * r + a ^ 2 * (D0s - x) := by
  subst eD0s
  ring

end ResolvingHammingDistancesOnAFlash
